import Mathlib

/-!
# Position and arrival time from the two pulse times of a delay-line nanowire imager

A superconducting wire of length ls is read out at both ends and modelled as a uniform, lossless transmission line with matched loads, on which pulses travel at speed vs in both directions. A photon absorbed at time t0 and position z, measured from the centre toward end 2, launches one pulse toward each end. The constants ta and tb are the delays of the channels at end 1 and end 2, comprising the cable delays and the mean response time of the wire; ta − tb is the skew. With timing fluctuations omitted, the recorded times are taken to be t₁ = t0 + ta + (ls/2 + z)/vs at end 1 and t₂ = t0 + tb + (ls/2 − z)/vs at end 2. The theorems take z, vs, ls, t0, ta and tb to be positive.
-/

open Real

namespace PositionAndArrivalTimeFromThe

/-- The difference t₁ − t₂ of the recorded times, less the skew ta − tb and multiplied by vs/2, equals the absorption position z. -/
theorem position_from_skew_corrected_time_difference (z vs ls t0 ta tb : ℝ) (hz : 0 < z) (hvs : 0 < vs) (hls : 0 < ls) (ht0 : 0 < t0)
    (hta : 0 < ta) (htb : 0 < tb) :
    vs * (t0 + ta + (ls / 2 + z) / vs - (t0 + tb + (ls / 2 - z) / vs) - (ta - tb)) / 2 = z := by
  field_simp
  ring

/-- The mean of the two recorded times equals the absorption time t0 plus half the transit time of the line, ls/(2·vs), plus the mean channel delay (ta + tb)/2. It does not depend on the absorption position z. -/
theorem mean_pulse_time_independent_of_position (z vs ls t0 ta tb : ℝ) (hz : 0 < z) (hvs : 0 < vs) (hls : 0 < ls) (ht0 : 0 < t0)
    (hta : 0 < ta) (htb : 0 < tb) :
    (t0 + ta + (ls / 2 + z) / vs + (t0 + tb + (ls / 2 - z) / vs)) / 2 = t0 + ls / (2 * vs) + (ta + tb) / 2 := by
  ring

end PositionAndArrivalTimeFromThe
